import Mathlib

/-!
# Algebraic steps in the shift of the condensation temperature of a dilute Bose gas

A dilute uniform Bose gas (atomic mass mm, scattering length aa, thermal wavelength ll; hb is ħ) has contact coupling g = 4π·hb²·aa/mm and k_BT = 2π·hb²/(mm·ll²). Its condensation temperature shift is attributed to the zero Matsubara mode, a classical field with quartic term (u/24)(φ²)², treated at leading order in 1/Nc for Nc components (physically two).

Here t² is kinetic energy over k_BT; in the zero-mode response, w is a shift added to t². Elsewhere w = p/k, where p is the wave number of the screened interaction U and k = p0·s that of the self-energy; p0 = Nc·u/48 is the screening wave number. The bubble integral 1/(8p) is taken as given.

The critical density shift is proportional to J = ∫₀^∞ h(w) ln w dw, with h(w) = (w/2)·ln|(1+w)/(1−w)| − 1; xg is the index of J's series, treated as real.
-/

open Real

namespace AlgebraicStepsInTheShiftOf

/-- The change of the zero-mode occupation 1/t² under a shift w > 0, multiplied by the density-of-states weight 2t², equals −2w/(t² + w). -/
theorem zero_mode_response_integrand (t w : ℝ) (ht : 0 < t) (hw : 0 < w) :
    2 * t * t * (1 / (t ^ 2 + w) - 1 / t ^ 2) = (-2) * w / (t ^ 2 + w) := by
  field_simp
  ring

/-- The quartic coupling u, formed as 24 times g/(2k_BT) times the field rescaling factor (2π/ll²)², equals 96π²·aa/ll². -/
theorem quartic_coupling_from_scattering_length (aa ll mm hb : ℝ) (haa : 0 < aa) (hll : 0 < ll) (hmm : 0 < mm) (hhb : 0 < hb) :
    24 * (4 * π * hb ^ 2 * aa / mm) / (2 * (2 * π * hb ^ 2 / (mm * ll ^ 2))) * (2 * π / ll ^ 2) ^ 2 = 96 * π ^ 2 * aa / ll ^ 2 := by
  field_simp
  ring

/-- With u = 48·p0/Nc and the bubble integral B = 1/(8p), the screened interaction U(p) = (u/3)/(1 + Nc·u·B/6) equals (16·p0/Nc)·p/(p + p0). -/
theorem screened_interaction_closed_form (p p0 Nc : ℝ) (hp : 0 < p) (hp0 : 0 < p0) (hNc : 0 < Nc) :
    48 * p0 / Nc / 3 / (1 + Nc * (48 * p0 / Nc) / (6 * 8 * p)) = 16 * p0 / Nc * p / (p + p0) := by
  field_simp
  ring

/-- At k = p0·s, the factor (k/(2π²))·U(k·w) that multiplies h(w) in the self-energy integrand equals (8·p0²/(π²·Nc))·s times s·w/(1 + s·w). -/
theorem self_energy_weight_in_scaled_variables (s w p0 Nc : ℝ) (hs : 0 < s) (hw : 0 < w) (hp0 : 0 < p0) (hNc : 0 < Nc) :
    p0 * s / (2 * π ^ 2) * 16 * p0 / Nc * (p0 * s * w) / (p0 * s * w + p0) = 8 * p0 ^ 2 / (π ^ 2 * Nc) * s * s * w / (1 + s * w) := by
  field_simp
  ring

/-- For positive s and w, the subtracted kernel w/(1 + s·w) − 1/(1 + s) in the integral for the critical density shift equals (w − 1)/((1 + s·w)(1 + s)). -/
theorem subtracted_kernel_as_single_fraction (s w : ℝ) (hs : 0 < s) (hw : 0 < w) :
    w / (1 + s * w) - 1 / (1 + s) = (w - 1) / ((1 + s * w) * (1 + s)) := by
  field_simp
  ring

/-- The two terms of index xg in the series for J, 1/((2·xg + 1)(2·xg − 1)²) and −1/((2·xg − 1)(2·xg + 1)²), add up to 2/(4·xg² − 1)², for positive xg with nonzero denominators. -/
theorem density_shift_series_terms_combine (xg : ℝ) (hxg : 0 < xg) (hne : (2 * xg + 1) * (2 * xg - 1) ^ 2 ≠ 0)
    (hne1 : (2 * xg - 1) * (2 * xg + 1) ^ 2 ≠ 0) (hne2 : (4 * xg ^ 2 - 1) ^ 2 ≠ 0) :
    1 / ((2 * xg + 1) * (2 * xg - 1) ^ 2) - 1 / ((2 * xg - 1) * (2 * xg + 1) ^ 2) = 2 / (4 * xg ^ 2 - 1) ^ 2 := by
  grind

/-- For positive xg with nonzero denominators, 4/(4·xg² − 1)², twice the combined term of the series for J, equals 1/(2·xg − 1)² + 1/(2·xg + 1)² minus the difference 1/(2·xg − 1) − 1/(2·xg + 1). -/
theorem density_shift_series_term_partial_fractions (xg : ℝ) (hxg : 0 < xg) (hne : (4 * xg ^ 2 - 1) ^ 2 ≠ 0) (hne1 : (2 * xg - 1) ^ 2 ≠ 0)
    (hne2 : 2 * xg - 1 ≠ 0) :
    4 / (4 * xg ^ 2 - 1) ^ 2 = 1 / (2 * xg - 1) ^ 2 + 1 / (2 * xg + 1) ^ 2 - (1 / (2 * xg - 1) - 1 / (2 * xg + 1)) := by
  grind

end AlgebraicStepsInTheShiftOf
